import Mathlib

/-!
# Plotting positions for sorted breakdown times and their offset from the mean

SiO₂ capacitors are held at the same constant voltage and temperature until each has broken down, and their breakdown times are sorted. The lifetimes are taken as independent, with one common continuous distribution function F, where F(t) is the probability that a capacitor has failed by time t. In the theorems, m is the number of capacitors and j is the rank of a failure in the sorted sample, counted from 1 for the earliest; both enter as positive real numbers. Under these premises, the value of F at the j-th breakdown time has the mean j/(m + 1). Two other values of F at which the j-th time is often plotted, j/m and (j − 1/2)/m, are compared with this mean.
-/

open Real

namespace PlottingPositionsForSortedBreakdownTimes

/-- The plotting position j/m exceeds the mean position j/(m + 1) by j/(m(m + 1)). -/
theorem rank_over_sample_size_sub_mean_position (j m : ℝ) (hj : 0 < j) (hm : 0 < m) :
    j / m - j / (m + 1) = j / (m * (m + 1)) := by
  field_simp
  ring

/-- The plotting position (j − 1/2)/m minus the mean position j/(m + 1) equals the rank's offset from (m + 1)/2, divided by m(m + 1). -/
theorem half_shifted_position_sub_mean_position (j m : ℝ) (hj : 0 < j) (hm : 0 < m) :
    (j - 1 / 2) / m - j / (m + 1) = (j - (m + 1) / 2) / (m * (m + 1)) := by
  field_simp
  ring

end PlottingPositionsForSortedBreakdownTimes
